import Mathlib

/-!
# Spin-pairing energy across the half-filled 3p shell: P and S

Phosphorus (3p³) and sulfur (3p⁴) ionise to 3p² and 3p³. Spin–orbit coupling is neglected, and all four species share the Slater integrals f0 = F⁰ and f2 = F₂ = F²/25, both positive. The p² term energies are taken as given: f0 − 5·f2 (³P), f0 + f2 (¹D) and f0 + 10·f2 (¹S). Es and Et are the state-weighted mean singlet and triplet energies, and Dsym = (Es − Et)/2 is the pairing parameter. For q electrons of orbital angular momentum l, states of spin S lie on average Dsym·[⟨S(S+1)⟩ − S(S+1)] above the configuration average, where ⟨S(S+1)⟩ = (3q/4)[1 − (q − 1)/(4l + 1)]. For real p orbitals, Jx = f0 − 2·f2 and Kx = 3·f2 are the Coulomb and exchange integrals between different orbitals, and Ux = f0 + 4·f2 is the repulsion within one orbital. The theorems verify algebraic steps.
-/

open Real

namespace SpinPairingEnergyAcrossTheHalf

/-- Averaging s₁·s₂ over singlets (value −3/4, weight l + 1) and triplets (value 1/4, weight 3l) gives −3/(4(4l + 1)). -/
theorem mean_pair_spin_product (l : ℝ) (hl : 0 < l) :
    ((-3) * (l + 1) / 4 + 3 * l / 4) / (4 * l + 1) = (-3) / (4 * (4 * l + 1)) := by
  field_simp
  ring

/-- For a p shell, half the gap between the mean singlet and triplet energies is (15/4)F₂. -/
theorem pairing_parameter_from_reduced_slater_integral (f0 f2 Es Et Dsym : ℝ) (hf0 : 0 < f0) (hf2 : 0 < f2)
    (eEs : Es = (5 * (f0 + f2) + (f0 + 10 * f2)) / 6) (eEt : Et = f0 - 5 * f2)
    (eDsym : Dsym = (Es - Et) / 2) :
    Dsym = 15 * f2 / 4 := by
  subst eDsym eEt eEs
  ring

/-- The pairing parameter of a p shell is (3/20)F², where F² = 25F₂. -/
theorem pairing_parameter_from_unreduced_slater_integral (f0 f2 Es Et Dsym : ℝ) (hf0 : 0 < f0) (hf2 : 0 < f2)
    (eEs : Es = (5 * (f0 + f2) + (f0 + 10 * f2)) / 6) (eEt : Et = f0 - 5 * f2)
    (eDsym : Dsym = (Es - Et) / 2) :
    Dsym = 3 * (25 * f2) / 20 := by
  subst eDsym eEt eEs
  ring

/-- For S = q/2, the coefficient ⟨S(S+1)⟩ − S(S+1) of the pairing parameter equals −q(q − 1)(l + 1)/(4l + 1). -/
theorem high_spin_energy_coefficient (q l : ℝ) (hq : 0 < q) (hl : 0 < l) :
    3 * q / 4 * (1 - (q - 1) / (4 * l + 1)) - q / 2 * (q / 2 + 1) = (-(l + 1)) / (4 * l + 1) * q * (q - 1) := by
  field_simp
  ring

/-- The expression for ⟨S(S+1)⟩ is unchanged when q is replaced by 4l + 2 − q. -/
theorem mean_spin_squared_electron_hole_symmetry (q l : ℝ) (hq : 0 < q) (hl : 0 < l) :
    3 * (4 * l + 2 - q) / 4 * (1 - (4 * l + 1 - q) / (4 * l + 1)) = 3 * q / 4 * (1 - (q - 1) / (4 * l + 1)) := by
  field_simp
  ring

/-- The repulsion within one real p orbital equals the Coulomb integral between different orbitals plus twice the exchange integral. -/
theorem same_orbital_repulsion_eq_coulomb_add_twice_exchange (f0 f2 Jx Kx Ux : ℝ) (hf0 : 0 < f0) (hf2 : 0 < f2) (eJx : Jx = f0 - 2 * f2)
    (eKx : Kx = 3 * f2) (eUx : Ux = f0 + 4 * f2) :
    Ux = Jx + 2 * Kx := by
  subst eUx eKx eJx
  ring

/-- The repulsion energy Ux + 5·Jx − 3·Kx of the p⁴ ground term equals 6·Jx − Kx. -/
theorem p4_ground_term_repulsion (f0 f2 Jx Kx Ux : ℝ) (hf0 : 0 < f0) (hf2 : 0 < f2) (eJx : Jx = f0 - 2 * f2)
    (eKx : Kx = 3 * f2) (eUx : Ux = f0 + 4 * f2) :
    Ux + 5 * Jx - 3 * Kx = 6 * Jx - Kx := by
  subst eUx eKx eJx
  ring

/-- The repulsion averaged over the six singlet and nine triplet states of p² equals the Coulomb integral Jx. -/
theorem average_pair_repulsion_eq_coulomb_integral (f0 f2 Es Et Jx : ℝ) (hf0 : 0 < f0) (hf2 : 0 < f2)
    (eEs : Es = (5 * (f0 + f2) + (f0 + 10 * f2)) / 6) (eEt : Et = f0 - 5 * f2)
    (eJx : Jx = f0 - 2 * f2) :
    (6 * Es + 9 * Et) / 15 = Jx := by
  subst eJx eEt eEs
  ring

/-- The combination E(p²) − 2E(p³) + E(p⁴) of the ground-term repulsion energies, less its configuration-average part Jx, equals 16/5 times the pairing parameter. -/
theorem ground_term_second_difference_at_half_filling (f0 f2 Es Et Dsym Jx Kx Ux : ℝ) (hf0 : 0 < f0) (hf2 : 0 < f2)
    (eEs : Es = (5 * (f0 + f2) + (f0 + 10 * f2)) / 6) (eEt : Et = f0 - 5 * f2)
    (eDsym : Dsym = (Es - Et) / 2) (eJx : Jx = f0 - 2 * f2) (eKx : Kx = 3 * f2)
    (eUx : Ux = f0 + 4 * f2) :
    Jx - Kx - 2 * (3 * Jx - 3 * Kx) + (Ux + 5 * Jx - 3 * Kx) - Jx = 16 * Dsym / 5 := by
  subst eUx eKx eJx eDsym eEt eEs
  ring

/-- The spin formula for the mean doublet energy of p³, 3·Jx + Dsym·(27/20 − 3/4), equals one eighth of the sum 3(3·Jx − Kx) + 6(Ux + 2·Jx − Kx) − (3·Jx − 3·Kx). -/
theorem p3_doublet_mean_in_coulomb_and_exchange_integrals (f0 f2 Es Et Dsym Jx Kx Ux : ℝ) (hf0 : 0 < f0) (hf2 : 0 < f2)
    (eEs : Es = (5 * (f0 + f2) + (f0 + 10 * f2)) / 6) (eEt : Et = f0 - 5 * f2)
    (eDsym : Dsym = (Es - Et) / 2) (eJx : Jx = f0 - 2 * f2) (eKx : Kx = 3 * f2)
    (eUx : Ux = f0 + 4 * f2) :
    (3 * (3 * Jx - Kx) + 6 * (Ux + 2 * Jx - Kx) - (3 * Jx - 3 * Kx)) / 8 = 3 * Jx + Dsym * (27 / 20 - 3 / 4) := by
  subst eUx eKx eJx eDsym eEt eEs
  ring

end SpinPairingEnergyAcrossTheHalf
